import Mathlib

/-!
# Metal contact to degenerate n-GaN: Fermi velocity and contact resistivity

A planar metal contact is made to degenerate n-GaN, modelled by independent electrons in one spherical valley. The nonparabolic band E(1 + E/eg) = hb²·kk²/(2·ms) is assumed. Here kk is the wave number, hb the reduced Planck constant, ms the band-edge effective mass, eg the band gap and E the energy above the band edge. The group velocity (dE/dkk)/hb at the Fermi wave number is the Fermi velocity.

For the resistivity, take zero temperature, small bias and a specular, elastic interface with transmission probability tr in every channel. Within the bias window, semiconductor states approaching the interface are full and those leaving have occupation 1 − tr, giving the mean occupation 1 − tr/2. With the voltage referred to this mean occupation, the specific contact resistivity is (1 − tr/2)/tr times the Landauer–Sharvin bound, the perfect-transmission resistivity for the voltage between the two incident electron populations.
-/

open Real

namespace MetalContactToDegenerateNGan

/-- For positive kk, hb, ms and eg, the band E = (eg/2)·(√(1 + 4·E₀/eg) − 1), with E₀ = hb²·kk²/(2·ms), has the group velocity (dE/dkk)/hb = hb·kk/(ms·(1 + 2E/eg)). The last denominator is assumed nonzero. -/
theorem group_velocity_of_nonparabolic_band (kk hb ms eg : ℝ) (hkk : 0 < kk) (hhb : 0 < hb) (hms : 0 < ms) (heg : 0 < eg)
    (hne : ms * (1 + 2 * (eg / 2 * (√(1 + 4 * (hb ^ 2 * kk ^ 2 / (2 * ms)) / eg) - 1)) / eg) ≠ 0) :
    deriv (fun kk ↦ eg / 2 * (√(1 + 4 * (hb ^ 2 * kk ^ 2 / (2 * ms)) / eg) - 1)) kk / hb = hb * kk / (ms * (1 + 2 * (eg / 2 * (√(1 + 4 * (hb ^ 2 * kk ^ 2 / (2 * ms)) / eg) - 1)) / eg)) := by
  have hder : HasDerivAt (fun kk ↦ eg / 2 * (√(1 + 4 * (hb ^ 2 * kk ^ 2 / (2 * ms)) / eg) - 1)) _ kk :=
    (((((((((hasDerivAt_id' _).fun_pow 2).const_mul (hb ^ 2)).div_const (2 * ms)).const_mul 4).div_const eg).const_add 1).sqrt (by positivity)).sub_const 1).const_mul (eg / 2)
  rw [hder.deriv]
  grind

/-- For positive transmission tr, the mean occupation 1 − tr/2 divided by tr equals 1/tr − 1/2. -/
theorem mean_occupation_over_transmission_eq_inverse_sub_half (tr : ℝ) (htr : 0 < tr) :
    (1 - tr / 2) / tr = 1 / tr - 1 / 2 := by
  field_simp

end MetalContactToDegenerateNGan
